import Mathlib

/-!
# Current division between two MOSFETs in series

Two long-channel MOSFETs in series share gate, well and channel properties. The current is steady and follows drift and diffusion. F(V) is the integral of mobility times inversion charge per area (magnitude) over the channel voltage, from V to infinity, at fixed gate voltage. Its values at the source and drain terminals are s and d. The width-to-length ratios are k1 (source-side device) and k2 (drain-side device). An external current j enters the node between them. Currents count toward the source, and current balance gives F = (k1·s + k2·d − j)/(k1 + k2) at the node.

For the last theorem, y is the inversion charge per area divided by a constant reference charge. The channel voltage V obeys dV/dy = −U·(2 + 1/y), with U the thermal voltage. The mobility is a constant divided by 1 + a·y, so the positive number a sets how strongly charge lowers it.
-/

open Real

namespace CurrentDivisionBetweenTwoMosfetsIn

/-- With the node value of F from current balance, the current in the source-side device is the current without injection plus the fraction k1/(k1 + k2) of the injected current. -/
theorem source_side_current_with_injection (k1 k2 s d j : ℝ) (hk1 : 0 < k1) (hk2 : 0 < k2) (hs : 0 < s) (hd : 0 < d) (hj : 0 < j) :
    k1 * (s - (k1 * s + k2 * d - j) / (k1 + k2)) = k1 * k2 / (k1 + k2) * (s - d) + k1 * j / (k1 + k2) := by
  field_simp
  ring

/-- With the same node value of F, the current in the drain-side device is the current without injection minus the fraction k2/(k1 + k2) of the injected current. -/
theorem drain_side_current_with_injection (k1 k2 s d j : ℝ) (hk1 : 0 < k1) (hk2 : 0 < k2) (hs : 0 < s) (hd : 0 < d) (hj : 0 < j) :
    k2 * ((k1 * s + k2 * d - j) / (k1 + k2) - d) = k1 * k2 / (k1 + k2) * (s - d) - k2 * j / (k1 + k2) := by
  field_simp
  ring

/-- The closed form of F, up to a constant factor, for the charge-dependent mobility has the derivative (2y + 1)/(1 + a·y) with respect to the normalized charge y. -/
theorem deriv_channel_integral_charge_dependent_mobility (y a : ℝ) (hy : 0 < y) (ha : 0 < a) :
    deriv (fun y ↦ 2 * y / a + (a - 2) / a ^ 2 * log (1 + a * y)) y = (2 * y + 1) / (1 + a * y) := by
  have hder : HasDerivAt (fun y ↦ 2 * y / a + (a - 2) / a ^ 2 * log (1 + a * y)) _ y :=
    (((hasDerivAt_id' _).const_mul 2).div_const a).fun_add (((((hasDerivAt_id' _).const_mul a).const_add 1).log (by positivity)).const_mul ((a - 2) / a ^ 2))
  rw [hder.deriv]
  field_simp
  ring

end CurrentDivisionBetweenTwoMosfetsIn
